import Mathlib

/-!
# Hybridisation and back-bond angle of a silicon dangling bond

The P_b centre at the Si(111)/SiO₂ interface is modelled as one silicon atom with a dangling bond along z and three equivalent back bonds (C₃ᵥ symmetry). The dangling hybrid is (s + L p_z)/√(1 + L²). The back-bond hybrids are (s + λ pᵢ)/√(1 + λ²), with each pᵢ pointing along its bond. The premise is that these four hybrids are orthonormal and span the s,p shell. Their s weights, 1/(1 + L²) for the dangling hybrid and 1/(1 + λ²) for each back bond, then sum to one, and the angle φ between two back bonds obeys 1 + λ² cos φ = 0.

In the theorems, w stands for L², the ratio of p to s population in the dangling hybrid, and is taken positive. The expression (2w + 3)/w is λ², and −w/(2w + 3) is cos φ.
-/

open Real

namespace HybridisationAndBackBondAngleOf

/-- For a dangling hybrid with p-to-s ratio w > 0 and three back-bond hybrids with p-to-s ratio λ² = (2w + 3)/w, the four s weights sum to one. -/
theorem hybrid_s_weights_sum_to_one (w : ℝ) (hw : 0 < w) :
    1 / (1 + w) + 3 / (1 + (2 * w + 3) / w) = 1 := by
  field_simp
  ring

/-- For w > 0, the expression −w/(2w + 3) for the cosine of the angle between two back bonds equals (3/2)/(2w + 3) − 1/2. -/
theorem back_bond_cosine_as_offset_from_minus_half (w : ℝ) (hw : 0 < w) :
    (-w) / (2 * w + 3) = 3 / 2 / (2 * w + 3) - 1 / 2 := by
  field_simp
  ring

end HybridisationAndBackBondAngleOf
